import Mathlib

/-!
# Acidity and conductivity of water as functions of the carbon dioxide load

Ideally dilute water at fixed temperature is in equilibrium with carbon dioxide at partial pressure p. Carbonate is neglected; the only ions are H⁺, OH⁻ and HCO₃⁻, with concentration-independent molar conductivities λ_H, λ_O and λ_B. Mass action gives [H⁺][OH⁻] = K_w and [H⁺][HCO₃⁻] = K₁·K_H·p, where K_H·p is the combined concentration of dissolved CO₂ and H₂CO₃.

In the theorems, s = K₁·K_H·p/K_w is the dimensionless carbon dioxide load, a = λ_H + λ_O and b = λ_H + λ_B. With electroneutrality, the scaled hydrogen ion concentration is [H⁺]/√K_w = √(1+s), and the conductivity κ obeys κ/√K_w = (a+b·s)/√(1+s). The theorems take these two expressions as given. Derivatives are with respect to s, and log is the natural logarithm.
-/

open Real

namespace AcidityAndConductivityOfWaterAs

/-- For a positive load s, the local exponent of the scaled hydrogen ion concentration √(1+s), that is, s times the derivative of its logarithm with respect to s, equals s/(2(1+s)). -/
theorem local_exponent_of_hydrogen_ion_concentration_in_load (s : ℝ) (hs : 0 < s) :
    s * deriv (fun s ↦ log (√(1 + s))) s = s / (2 * (1 + s)) := by
  have hder : HasDerivAt (fun s ↦ log (√(1 + s))) _ s :=
    (((hasDerivAt_id' _).const_add 1).sqrt (by positivity)).log (by positivity)
  rw [hder.deriv]
  grind

/-- For positive s, a and b, the derivative of the scaled conductivity κ/√K_w = (a+b·s)/√(1+s) with respect to the load s equals (2b − a + b·s)/(2(√(1+s))³). -/
theorem derivative_of_scaled_conductivity_in_load (s a b : ℝ) (hs : 0 < s) (ha : 0 < a) (hb : 0 < b) :
    deriv (fun s ↦ (a + b * s) / √(1 + s)) s = (2 * b - a + b * s) / (2 * (√(1 + s)) ^ 3) := by
  have hder : HasDerivAt (fun s ↦ (a + b * s) / √(1 + s)) _ s :=
    (((hasDerivAt_id' _).const_mul b).const_add a).fun_div (((hasDerivAt_id' _).const_add 1).sqrt (by positivity)) (by positivity)
  rw [hder.deriv]
  field_simp
  rw [Real.sq_sqrt (by positivity)]
  ring

end AcidityAndConductivityOfWaterAs
